import Mathlib

/-!
# Thermomigration in a metal line: entropy production, coupling number and sealed-end conditions

A sealed metal line at uniform pressure holds a neutral interstitial solute in a temperature gradient. Flux laws are linear; by Onsager reciprocity, DT is both the thermal diffusion and Dufour coefficient. w is the solute mass fraction, T temperature, gc and gT their spatial gradients, rho mass density, D diffusion coefficient, lam thermal conductivity at gc = 0, muc the w-derivative of solute chemical potential per mass, J1 solute mass flux, Jq heat flux excluding diffusing enthalpy, and Gam the coupling number.

In the interstitial model (at most one atom per site), y is occupancy, ns site density, m1 solute atomic mass, qh heat of transport, and kk Boltzmann's constant; rhoy, mucy, DTy and Gamy are this model's rho, muc, DT and Gam. x is distance from the cold end divided by line length; s = qh·ΔT/(kk·Tₘ²), with end-to-end temperature difference ΔT and mean temperature Tₘ ≫ ΔT.
-/

open Real

namespace ThermomigrationInAMetalLineEntropy

/-- With the linear flux laws and Gam = rho·w²(1−w)·T·muc·DT²/(lam·D), the local entropy production equals lam(1−Gam)·gT²/T² + muc·J1²/[rho·D·T(1−w)]. -/
theorem entropy_production_as_completed_square (w T rho D DT muc lam gc gT Gam J1 Jq : ℝ) (hw : 0 < w) (hT : 0 < T) (hrho : 0 < rho)
    (hD : 0 < D) (hDT : 0 < DT) (hmuc : 0 < muc) (hlam : 0 < lam) (hne : T * (1 - w) ≠ 0)
    (hne1 : rho * D * T * (1 - w) ≠ 0)
    (eGam : Gam = rho * w ^ 2 * (1 - w) * T * muc * DT ^ 2 / (lam * D))
    (eJ1 : J1 = (-rho) * D * gc - rho * w * (1 - w) * DT * gT)
    (eJq : Jq = (-lam) * gT - rho * w * T * muc * DT * gc) :
    (-Jq) * gT / T ^ 2 - J1 * muc * gc / (T * (1 - w)) = lam * (1 - Gam) * gT ^ 2 / T ^ 2 + muc * J1 ^ 2 / (rho * D * T * (1 - w)) := by
  subst eJq eJ1 eGam
  grind

/-- When the interstitial model's density, chemical potential derivative and thermal diffusion coefficient are inserted into the coupling number, the mass fraction and atomic mass cancel, leaving ns·D·qh²·y(1−y)/(kk·T²·lam). -/
theorem coupling_number_in_interstitial_model (w y m1 kk T D lam ns qh DTy Gamy mucy rhoy : ℝ) (hw : 0 < w) (hy : 0 < y) (hm1 : 0 < m1)
    (hkk : 0 < kk) (hT : 0 < T) (hD : 0 < D) (hlam : 0 < lam) (hns : 0 < ns) (hqh : 0 < qh)
    (hne : m1 * w * (1 - w) * (1 - y) ≠ 0) (eDTy : DTy = D * qh * (1 - y) / (kk * T ^ 2))
    (eGamy : Gamy = ns * D * qh ^ 2 * y * (1 - y) / (kk * T ^ 2 * lam))
    (emucy : mucy = kk * T / (m1 * w * (1 - w) * (1 - y))) (erhoy : rhoy = m1 * ns * y / w) :
    rhoy * w ^ 2 * (1 - w) * T * mucy * DTy ^ 2 / (lam * D) = Gamy := by
  subst erhoy emucy eGamy eDTy
  grind

/-- The occupancy deviation u(x) = exp(−sx/2)(2π cos πx − s sin πx) satisfies the sealed-end condition of a dilute line, du/dx + s·u = 0, at the cold end x = 0. -/
theorem dilute_mode_has_zero_flux_at_cold_end (s : ℝ) (hs : 0 < s) :
    deriv (fun x ↦ exp ((-s) * x / 2) * (2 * π * cos (π * x) - s * sin (π * x))) 0 + s * (exp ((-s) * 0 / 2) * (2 * π * cos (π * 0) - s * sin (π * 0))) = 0 := by
  have hder : HasDerivAt (fun x ↦ exp ((-s) * x / 2) * (2 * π * cos (π * x) - s * sin (π * x))) _ 0 :=
    (((hasDerivAt_id' _).const_mul (-s)).div_const 2).exp.fun_mul ((((hasDerivAt_id' _).const_mul π).cos.const_mul (2 * π)).fun_sub (((hasDerivAt_id' _).const_mul π).sin.const_mul s))
  rw [hder.deriv]
  simp
  ring

/-- The occupancy deviation u(x) = exp(−sx/2)(2π cos πx − s sin πx) satisfies the sealed-end condition of a dilute line, du/dx + s·u = 0, at the hot end x = 1. -/
theorem dilute_mode_has_zero_flux_at_hot_end (s : ℝ) (hs : 0 < s) :
    deriv (fun x ↦ exp ((-s) * x / 2) * (2 * π * cos (π * x) - s * sin (π * x))) 1 + s * (exp ((-s) * 1 / 2) * (2 * π * cos (π * 1) - s * sin (π * 1))) = 0 := by
  have hder : HasDerivAt (fun x ↦ exp ((-s) * x / 2) * (2 * π * cos (π * x) - s * sin (π * x))) _ 1 :=
    (((hasDerivAt_id' _).const_mul (-s)).div_const 2).exp.fun_mul ((((hasDerivAt_id' _).const_mul π).cos.const_mul (2 * π)).fun_sub (((hasDerivAt_id' _).const_mul π).sin.const_mul s))
  rw [hder.deriv]
  simp
  ring

end ThermomigrationInAMetalLineEntropy
